import Mathlib

/-!
# Locating an opaque edge in one-mode and three-mode coherent images

A thin periodic object of period P transmits amplitude 1 between an unknown edge at th and a fixed edge at bb, and 0 elsewhere in the period. It is imaged coherently at normal incidence, in scalar theory, through a pupil passing spatial frequencies below NA/λ (numerical aperture over wavelength). Photon detection is Poissonian, with nn photons per unit length in the clear field, where the amplitude is 1.

For P = λ/(2 NA), only the zero order passes, and an opening of width w gives the mean count nn·w²/P per period. Here w = bb − th at a reference edge position; displacing the edge by d narrows the opening to w − d. The displacement is estimated as −P/(2·nn·w) times the count's excess over its reference mean.

For P = 3λ/(2 NA), orders 0 and ±1 pass; x is the image coordinate divided by the magnification.
-/

open Real

namespace LocatingAnOpaqueEdgeInOne

/-- In the one-mode model, the change in mean count caused by an edge displacement d, multiplied by −P/(2·nn·w), equals d − d²/(2w). The mean estimated displacement thus differs from d only by a term quadratic in d. -/
theorem one_mode_mean_displacement_estimate (w P nn d : ℝ) (hw : 0 < w) (hP : 0 < P) (hnn : 0 < nn) (hd : 0 < d) :
    (-P) / (2 * nn * w) * (nn * (w - d) ^ 2 / P - nn * w ^ 2 / P) = d - d ^ 2 / (2 * w) := by
  field_simp
  ring

/-- For positive P, x, th and bb, the three-mode image field (bb − th)/P + [sin(2π(x − th)/P) − sin(2π(x − bb)/P)]/π has derivative −[1 + 2 cos(2π(x − th)/P)]/P with respect to the edge position th. -/
theorem three_mode_field_derivative_in_edge_position (P x th bb : ℝ) (hP : 0 < P) (hx : 0 < x) (hth : 0 < th) (hbb : 0 < bb) :
    deriv (fun th ↦ (bb - th) / P + (sin (2 * π * (x - th) / P) - sin (2 * π * (x - bb) / P)) / π) th = (-(1 + 2 * cos (2 * π * (x - th) / P))) / P := by
  have hder : HasDerivAt (fun th ↦ (bb - th) / P + (sin (2 * π * (x - th) / P) - sin (2 * π * (x - bb) / P)) / π) _ th :=
    (((hasDerivAt_id' _).const_sub bb).div_const P).fun_add ((((((hasDerivAt_id' _).const_sub x).const_mul (2 * π)).div_const P).sin.sub_const (sin (2 * π * (x - bb) / P))).div_const π)
  rw [hder.deriv]
  field_simp
  ring

end LocatingAnOpaqueEdgeInOne
